import Mathlib

/-!
# Classical scattering by a central potential: radial motion and the square well

Two particles scatter classically through a central potential V(r) vanishing at infinity; r is their separation, k > 0 the centre-of-mass energy and y the impact parameter. The squared radial velocity is v²F(r), with v the incoming relative speed and F(r) = 1−y²/r²−V(r)/k. The first theorem takes V(r) = −exp(−r), in units of its depth and decay length.

The others concern an attractive square well of depth V₀ and radius a, which refracts paths like a sphere of refractive index m = √(1+V₀/k). With θ the centre-of-mass scattering angle, c = cos(θ/2) and D = 1+m²−2mc, two formulas are taken as given: y²/a² = m²(1−c²)/D, and the differential cross section dσ/dΩ = a²m²(mc−1)(m−c)/(4cD²). The forward direction is c = 1; the largest scattering angle has c = 1/m.
-/

open Real

namespace ClassicalScatteringByACentralPotential

/-- For the potential V(r) = −exp(−r) and positive k, y and r, the energy times the slope of the radial function, k·F′(r), equals the centrifugal term 2ky²/r³ plus the force −V′(r). -/
theorem energy_mul_radial_function_deriv_eq_radial_force_for_exponential_well (k y r : ℝ) (hk : 0 < k) (hy : 0 < y) (hr : 0 < r) :
    k * deriv (fun r ↦ 1 - y ^ 2 / r ^ 2 + exp (-r) / k) r = 2 * k * y ^ 2 / r ^ 3 - deriv (fun r ↦ -exp (-r)) r := by
  have hder1 : HasDerivAt (fun r ↦ 1 - y ^ 2 / r ^ 2 + exp (-r) / k) _ r :=
    (((hasDerivAt_const _ (y ^ 2)).fun_div ((hasDerivAt_id' _).fun_pow 2) (by positivity)).const_sub 1).fun_add ((hasDerivAt_id' _).fun_neg.exp.div_const k)
  have hder2 : HasDerivAt (fun r ↦ -exp (-r)) _ r :=
    (hasDerivAt_id' _).fun_neg.exp.fun_neg
  rw [hder1.deriv, hder2.deriv]
  field_simp
  ring

/-- For a positive index m ≠ 1, the square-well expression for (dσ/dΩ)/a², evaluated in the forward direction c = 1, equals m²/(4(m−1)²). -/
theorem square_well_forward_cross_section_value (m : ℝ) (hm : 0 < m) (hne : 4 * 1 * (1 + m ^ 2 - 2 * m * 1) ^ 2 ≠ 0)
    (hne1 : 4 * (m - 1) ^ 2 ≠ 0) :
    m ^ 2 * (m * 1 - 1) * (m - 1) / (4 * 1 * (1 + m ^ 2 - 2 * m * 1) ^ 2) = m ^ 2 / (4 * (m - 1) ^ 2) := by
  grind

/-- For a positive index m and nonzero denominator D, the square-well expression for y²/a² equals 1 at c = 1/m, so the impact parameter it assigns to the largest scattering angle is the radius of the well. -/
theorem square_well_impact_parameter_ratio_sq_eq_one_at_max_angle (m : ℝ) (hm : 0 < m) (hne : 1 + m ^ 2 - 2 * m * (1 / m) ≠ 0) :
    m ^ 2 * (1 - (1 / m) ^ 2) / (1 + m ^ 2 - 2 * m * (1 / m)) = 1 := by
  grind

end ClassicalScatteringByACentralPotential
